import Mathlib

/-!
# Plasma profile, field and currents in the base of a forward-biased p-i-n diode

The base of a forward-biased p-i-n diode (half-width ds, anode at x=−ds, cathode at x=ds) holds a steady, isothermal plasma with equal electron and hole densities. Carriers drift and diffuse with constant mobilities and recombine with constant lifetime τ. No electron current enters the anode, and no hole current enters the cathode.

Js is the total current density, qs the elementary charge, Vs=kT/q the thermal voltage, Ds the ambipolar diffusion coefficient and Ls=√(Ds·τ) the diffusion length; uu=ds/Ls and y=x/Ls. The electron and hole mobilities are m1 and m2, with asymmetry Bs=(m1−m2)/(m1+m2). The carrier density is pp, and dp is its derivative with respect to x.

For equal mobilities, both Ds/Vs, the density profile is p₀·cosh(y), with p₀=Js·Ls/(2·qs·Ds·sinh(uu)). For unequal mobilities it is p₀·(cosh(y)−Bs·tanh(uu)·sinh(y)). These profiles are taken as given.
-/

open Real

namespace PlasmaProfileFieldAndCurrentsIn

/-- For the symmetric profile p = p₀·cosh(x/Ls), the electron diffusion current density qs·Ds·dp/dx at the cathode x = ds equals half the total current density. -/
theorem diffusion_current_at_cathode_is_half_total (Ls ds Js qs Ds : ℝ) (hLs : 0 < Ls) (hds : 0 < ds) (hJs : 0 < Js) (hqs : 0 < qs)
    (hDs : 0 < Ds) :
    qs * Ds * deriv (fun x ↦ Js * Ls * cosh (x / Ls) / (2 * qs * Ds * sinh (ds / Ls))) ds = Js / 2 := by
  have hder : HasDerivAt (fun x ↦ Js * Ls * cosh (x / Ls) / (2 * qs * Ds * sinh (ds / Ls))) _ ds :=
    (((hasDerivAt_id' _).div_const Ls).cosh.const_mul (Js * Ls)).div_const (2 * qs * Ds * sinh (ds / Ls))
  rw [hder.deriv]
  field_simp

/-- With mobility μ = Ds/Vs and the symmetric profile p = p₀·cosh(x/Ls), the ohmic field Js/(2·qs·μ·p) equals Vs·sinh(uu)/(Ls·cosh(x/Ls)), which does not contain the current. -/
theorem ohmic_field_of_symmetric_profile (x uu Ls Js qs Ds Vs : ℝ) (huu : 0 < uu) (hLs : 0 < Ls) (hJs : 0 < Js) (hqs : 0 < qs)
    (hDs : 0 < Ds) (hVs : 0 < Vs) :
    Js / (2 * qs * (Ds / Vs) * Js * Ls * cosh (x / Ls) / (2 * qs * Ds * sinh uu)) = Vs * sinh uu / (Ls * cosh (x / Ls)) := by
  field_simp

/-- Inserting the ohmic plus Dember field, Js/(qs·(m1+m2)·pp) − Bs·Vs·dp/pp, into the electron drift-diffusion current gives (1+Bs)·Js/2 + qs·Vs·μ·dp, where μ = 2·m1·m2/(m1+m2). This is stated for a positive density gradient dp. -/
theorem electron_current_with_field_eliminated (Js qs Vs m1 m2 pp dp : ℝ) (hJs : 0 < Js) (hqs : 0 < qs) (hVs : 0 < Vs) (hm1 : 0 < m1)
    (hm2 : 0 < m2) (hpp : 0 < pp) (hdp : 0 < dp) :
    qs * m1 * (pp * (Js / (qs * (m1 + m2) * pp) - (m1 - m2) / (m1 + m2) * Vs * dp / pp) + Vs * dp) = (1 + (m1 - m2) / (m1 + m2)) * Js / 2 + qs * Vs * 2 * m1 * m2 / (m1 + m2) * dp := by
  field_simp
  ring

/-- Inserting the ohmic plus Dember field into the hole drift-diffusion current gives (1−Bs)·Js/2 − qs·Vs·μ·dp, where μ = 2·m1·m2/(m1+m2). This is stated for a positive density gradient dp. -/
theorem hole_current_with_field_eliminated (Js qs Vs m1 m2 pp dp : ℝ) (hJs : 0 < Js) (hqs : 0 < qs) (hVs : 0 < Vs) (hm1 : 0 < m1)
    (hm2 : 0 < m2) (hpp : 0 < pp) (hdp : 0 < dp) :
    qs * m2 * (pp * (Js / (qs * (m1 + m2) * pp) - (m1 - m2) / (m1 + m2) * Vs * dp / pp) - Vs * dp) = (1 - (m1 - m2) / (m1 + m2)) * Js / 2 - qs * Vs * 2 * m1 * m2 / (m1 + m2) * dp := by
  field_simp
  ring

/-- The harmonic mean of the electron and hole mobilities equals their arithmetic mean multiplied by 1 − Bs². -/
theorem harmonic_mean_mobility_in_terms_of_asymmetry (m1 m2 : ℝ) (hm1 : 0 < m1) (hm2 : 0 < m2) :
    2 * m1 * m2 / (m1 + m2) = (1 - ((m1 - m2) / (m1 + m2)) ^ 2) * (m1 + m2) / 2 := by
  field_simp
  ring

/-- For positive asymmetry Bs, the derivative with respect to y of the profile shape cosh(y) − Bs·tanh(uu)·sinh(y) at the cathode y = uu, divided by sinh(uu), equals 1 − Bs. -/
theorem asymmetric_profile_slope_at_cathode (uu Bs : ℝ) (huu : 0 < uu) (hBs : 0 < Bs) :
    deriv (fun y ↦ cosh y - Bs * tanh uu * sinh y) uu / sinh uu = 1 - Bs := by
  have hder : HasDerivAt (fun y ↦ cosh y - Bs * tanh uu * sinh y) _ uu :=
    (hasDerivAt_id' _).cosh.fun_sub ((hasDerivAt_id' _).sinh.const_mul (Bs * tanh uu))
  rw [hder.deriv]
  rw [Real.tanh_eq_sinh_div_cosh]
  field_simp

/-- The derivative with respect to x of the field Vs·sinh(uu)/(Ls·cosh(x/Ls)) in the symmetric plasma, divided by the profile shape cosh(x/Ls), equals −Vs·sinh(uu)·sinh(x/Ls)/(Ls²·cosh³(x/Ls)). -/
theorem field_gradient_over_symmetric_profile_shape (x uu Ls Vs : ℝ) (huu : 0 < uu) (hLs : 0 < Ls) (hVs : 0 < Vs) :
    deriv (fun x ↦ Vs * sinh uu / (Ls * cosh (x / Ls))) x / cosh (x / Ls) = (-Vs) * sinh uu * sinh (x / Ls) / (Ls ^ 2 * (cosh (x / Ls)) ^ 3) := by
  have hder : HasDerivAt (fun x ↦ Vs * sinh uu / (Ls * cosh (x / Ls))) _ x :=
    (hasDerivAt_const _ (Vs * sinh uu)).fun_div (((hasDerivAt_id' _).div_const Ls).cosh.const_mul Ls) (by positivity)
  rw [hder.deriv]
  field_simp
  ring

end PlasmaProfileFieldAndCurrentsIn
